import Mathlib

/-!
# Boron enhancement of hydrogen-limited silicon growth

Silicon grows from silane on a surface where adsorption needs sites free of hydrogen. Hydrogen pairs leave filled sites as H₂ in a first-order step. Boron modifies a fraction xs of the sites and lowers their desorption barrier from ed to ed − de, with unchanged prefactor. Hydrogen binds equally strongly at both kinds of site and exchanges fast, so one coverage describes the whole surface.

ss is the desorption frequency of an ordinary site divided by twice the silane adsorption frequency at a free site. mm is the site-averaged desorption frequency divided by that of an ordinary site; it equals 1 + xs·(exp(de/tt) − 1). tt is the thermal energy k_B·T, and be = 1/(k_B·T). Near hydrogen saturation, mm is also the ratio of the growth rates with and without boron.
-/

open Real

namespace BoronEnhancementOfHydrogenLimitedSilicon

/-- The ratio of the growth rates with and without boron, mm·(1 + ss)/(1 + mm·ss), equals one plus the saturated excess mm − 1 divided by 1 + mm·ss. -/
theorem growth_ratio_eq_one_add_excess (ss mm : ℝ) (hss : 0 < ss) (hmm : 0 < mm) :
    mm * (1 + ss) / (1 + mm * ss) = 1 + (mm - 1) / (1 + mm * ss) := by
  field_simp
  ring

/-- The derivative of the saturated growth enhancement with respect to the thermal energy tt, at fixed boron-modified fraction and barrier reduction, is −xs·de·exp(de/tt)/tt². -/
theorem deriv_saturated_enhancement_wrt_thermal_energy (xs de tt : ℝ) (hxs : 0 < xs) (hde : 0 < de) (htt : 0 < tt) :
    deriv (fun tt ↦ 1 + xs * (exp (de / tt) - 1)) tt = (-xs) * de * exp (de / tt) / tt ^ 2 := by
  have hder : HasDerivAt (fun tt ↦ 1 + xs * (exp (de / tt) - 1)) _ tt :=
    ((((hasDerivAt_const _ de).fun_div (hasDerivAt_id' _) (by positivity)).exp.sub_const 1).const_mul xs).const_add 1
  rw [hder.deriv]
  ring

/-- The apparent activation energy of saturated growth, taken as minus the derivative of the logarithmic rate with respect to be, equals the ordinary barrier ed minus de times the share of hydrogen desorbing through boron-modified sites. This share is xs·exp(be·de)/(1 + xs·(exp(be·de) − 1)). -/
theorem apparent_activation_energy_of_saturated_growth (xs de ed be : ℝ) (hxs : 0 < xs) (hde : 0 < de) (hed : 0 < ed) (hbe : 0 < be)
    (hne : 1 + xs * (exp (be * de) - 1) ≠ 0) :
    -deriv (fun be ↦ log (exp ((-be) * ed) * (1 + xs * (exp (be * de) - 1)))) be = ed - de * xs * exp (be * de) / (1 + xs * (exp (be * de) - 1)) := by
  have hder : HasDerivAt (fun be ↦ log (exp ((-be) * ed) * (1 + xs * (exp (be * de) - 1)))) _ be :=
    (((hasDerivAt_id' _).fun_neg.mul_const ed).exp.fun_mul (((((hasDerivAt_id' _).mul_const de).exp.sub_const 1).const_mul xs).const_add 1)).log (by positivity)
  rw [hder.deriv]
  field_simp
  ring

end BoronEnhancementOfHydrogenLimitedSilicon
